import Mathlib

/-!
# Fermi-level pinning with a dipole layer of finite thickness

At a metal–semiconductor contact, gap-state charge pins the electron barrier pb. Here pm is the metal work function, ch the electron affinity, p0 the conduction band edge measured from the charge-neutrality level, and b the dipole energy step divided by p0 − pb.

For two coupled plane waves, gap is the average gap, G a reciprocal-lattice length, t0 = ħ²/(2m) with electron mass m, and kb the wave function's decay constant at the branch point.

The charge decays exponentially through a layer of relative permittivity ei, then in the semiconductor of permittivity 1 + x. Its decay length is proportional to √x, and uu/√x is layer thickness over decay length. The charge fraction beyond the layer is fx, rx is 1 − ei/(1 + x), and bx is b up to a constant factor. With ei everywhere, b is bb; eta is its fractional reduction.
-/

open Real

namespace FermiLevelPinningWithADipole

/-- The barrier (pm − ch + b p0)/(1 + b) satisfies the equation in which the interface dipole adds b(p0 − pb) to pm − ch. -/
theorem barrier_formula_solves_dipole_equation (pm ch p0 b pb : ℝ) (hpm : 0 < pm) (hch : 0 < ch) (hp0 : 0 < p0) (hb : 0 < b)
    (epb : pb = (pm - ch + b * p0) / (1 + b)) :
    pb = pm - ch + b * (p0 - pb) := by
  subst epb
  field_simp
  ring

/-- At the decay constant kb = gap/(2 t0 G), the square of t0 G kb equals the square of half the average gap. -/
theorem branch_point_term_eq_half_gap_sq (t0 G gap kb : ℝ) (ht0 : 0 < t0) (hG : 0 < G) (hgap : 0 < gap)
    (ekb : kb = gap / (2 * t0 * G)) :
    (t0 * G * kb) ^ 2 = (gap / 2) ^ 2 := by
  subst ekb
  field_simp

/-- The slope of the barrier with the metal work function, 1/(1 + bb(1 − eta)), has the derivative bb/(1 + bb)² with respect to eta at eta = 0. -/
theorem deriv_slope_at_zero_reduction (bb : ℝ) (hbb : 0 < bb) (hne : 1 + bb * (1 - 0) ≠ 0) :
    deriv (fun eta ↦ 1 / (1 + bb * (1 - eta))) 0 = bb / (1 + bb) ^ 2 := by
  have hder : HasDerivAt (fun eta ↦ 1 / (1 + bb * (1 - eta))) _ 0 :=
    (hasDerivAt_const _ 1).fun_div ((((hasDerivAt_id' _).const_sub 1).const_mul bb).const_add 1) (by positivity)
  rw [hder.deriv]
  ring

/-- For a layer of finite thickness, the logarithmic derivative of bx with respect to ln x is 1 − fx[(uu/√x) rx/2 + x ei/(1 + x)²]/(1 − fx rx). -/
theorem local_exponent_finite_layer (ei x uu fx rx bx : ℝ) (hei : 0 < ei) (hx : 0 < x) (huu : 0 < uu) (hne : bx ≠ 0)
    (hne1 : 1 - fx * rx ≠ 0) (efx : fx = exp ((-uu) / √x)) (erx : rx = 1 - ei / (1 + x))
    (ebx : bx = x * (1 - fx * rx)) :
    x * deriv (fun x ↦ x * (1 - exp ((-uu) / √x) * (1 - ei / (1 + x)))) x / bx = 1 - fx * (uu / √x * rx / 2 + x * ei / (1 + x) ^ 2) / (1 - fx * rx) := by
  subst ebx erx efx
  have hder : HasDerivAt (fun x ↦ x * (1 - exp ((-uu) / √x) * (1 - ei / (1 + x)))) _ x :=
    (hasDerivAt_id' _).fun_mul ((((hasDerivAt_const _ (-uu)).fun_div ((hasDerivAt_id' _).sqrt (by positivity)) (by positivity)).exp.fun_mul (((hasDerivAt_const _ ei).fun_div ((hasDerivAt_id' _).const_add 1) (by positivity)).const_sub 1)).const_sub 1)
  rw [hder.deriv]
  grind

/-- The logarithmic derivative of x/(1 + x), the scaling of b for zero layer thickness, with respect to ln x is the reciprocal of the semiconductor's permittivity 1 + x. -/
theorem local_exponent_without_layer (x : ℝ) (hx : 0 < x) :
    x * deriv (fun x ↦ log (x / (1 + x))) x = 1 / (1 + x) := by
  have hder : HasDerivAt (fun x ↦ log (x / (1 + x))) _ x :=
    ((hasDerivAt_id' _).fun_div ((hasDerivAt_id' _).const_add 1) (by positivity)).log (by positivity)
  rw [hder.deriv]
  field_simp
  ring

end FermiLevelPinningWithADipole
